import Mathlib

/-!
# Uniform polarisation doping in a graded AlGaN layer with bowing

A relaxed AlGaN layer of thickness L is graded along its polar axis z from aluminium fraction 0 to xm. Its spontaneous polarisation obeys P(x) − P(0) = a·x + b·x², and the bound charge density is −dP/dz. Equivalently, P interpolates linearly between P0 = P(0) and P1 = P(1), plus a bowing term Bw·x(1−x). The fraction x is written y, or u in the bowing identity; elsewhere u = x/xm is the reduced composition. The reduced depth is s = z/L, and bt = b·xm/a.

Uniform charge requires (1+2·bt·u)·du/ds to equal a constant kap. With the end conditions, this gives the uniform-charge curve s = (u+bt·u²)/(1+bt). A staircase version of the grade has N interfaces, with interface k between slabs of fractions (k−1)·xm/N and k·xm/N.
-/

open Real

namespace UniformPolarisationDopingInAGraded

/-- At aluminium fraction u > 0, the polarisation in bowing form minus P0 is a quadratic in u with linear coefficient P1 − P0 + Bw and quadratic coefficient −Bw. -/
theorem bowing_law_as_quadratic (P0 P1 Bw u : ℝ) (hu : 0 < u) :
    (1 - u) * P0 + u * P1 + Bw * u * (1 - u) - P0 = (P1 - P0 + Bw) * u - Bw * u ^ 2 := by
  ring

/-- For the linear grade x = xm·s, with a, b, xm, L and s positive, the bound charge density −(dP/ds)/L equals −(a·xm/L)·(1 + 2·(b·xm/a)·s). -/
theorem linear_grade_charge_density (a b xm L s : ℝ) (ha : 0 < a) (hb : 0 < b) (hxm : 0 < xm) (hL : 0 < L) (hs : 0 < s) :
    (-deriv (fun s ↦ a * xm * s + b * (xm * s) ^ 2) s) / L = (-(a * xm / L)) * (1 + 2 * (b * xm / a) * s) := by
  have hder : HasDerivAt (fun s ↦ a * xm * s + b * (xm * s) ^ 2) _ s :=
    ((hasDerivAt_id' _).const_mul (a * xm)).fun_add ((((hasDerivAt_id' _).const_mul xm).fun_pow 2).const_mul b)
  rw [hder.deriv]
  field_simp
  ring

/-- For the linear grade with a, b and xm positive, the ratio of dP/ds at s = 1 to its nonzero value at s = 0, which is the ratio of the bound charge densities there, is 1 + 2·b·xm/a. -/
theorem linear_grade_end_to_end_charge_ratio (a b xm : ℝ) (ha : 0 < a) (hb : 0 < b) (hxm : 0 < xm)
    (hne : deriv (fun s ↦ a * xm * s + b * (xm * s) ^ 2) 0 ≠ 0) :
    deriv (fun s ↦ a * xm * s + b * (xm * s) ^ 2) 1 / deriv (fun s ↦ a * xm * s + b * (xm * s) ^ 2) 0 = 1 + 2 * b * xm / a := by
  have hder1 : HasDerivAt (fun s ↦ a * xm * s + b * (xm * s) ^ 2) _ 1 :=
    ((hasDerivAt_id' _).const_mul (a * xm)).fun_add ((((hasDerivAt_id' _).const_mul xm).fun_pow 2).const_mul b)
  have hder2 : HasDerivAt (fun s ↦ a * xm * s + b * (xm * s) ^ 2) _ 0 :=
    ((hasDerivAt_id' _).const_mul (a * xm)).fun_add ((((hasDerivAt_id' _).const_mul xm).fun_pow 2).const_mul b)
  rw [hder1.deriv, hder2.deriv]
  field_simp
  ring

/-- For positive kap, bt and s, the grading rate g(s) = kap/√(1 + 4·bt·kap·s) satisfies dg/ds = −(2·bt/kap)·g³. -/
theorem grading_rate_satisfies_cubic_ode (kap bt s : ℝ) (hkap : 0 < kap) (hbt : 0 < bt) (hs : 0 < s) :
    deriv (fun s ↦ kap / √(1 + 4 * bt * kap * s)) s = (-(2 * bt / kap)) * (kap / √(1 + 4 * bt * kap * s)) ^ 3 := by
  have hder : HasDerivAt (fun s ↦ kap / √(1 + 4 * bt * kap * s)) _ s :=
    (hasDerivAt_const _ kap).fun_div ((((hasDerivAt_id' _).const_mul (4 * bt * kap)).const_add 1).sqrt (by positivity)) (by positivity)
  rw [hder.deriv]
  field_simp
  ring

/-- For positive kap, bt and s, the profile u(s) = (√(1 + 4·bt·kap·s) − 1)/(2·bt) satisfies the uniform-charge condition (1 + 2·bt·u)·du/ds = kap. -/
theorem square_root_profile_satisfies_uniform_charge_condition (kap bt s : ℝ) (hkap : 0 < kap) (hbt : 0 < bt) (hs : 0 < s) :
    (1 + 2 * bt * (√(1 + 4 * bt * kap * s) - 1) / (2 * bt)) * deriv (fun s ↦ (√(1 + 4 * bt * kap * s) - 1) / (2 * bt)) s = kap := by
  have hder : HasDerivAt (fun s ↦ (√(1 + 4 * bt * kap * s) - 1) / (2 * bt)) _ s :=
    (((((hasDerivAt_id' _).const_mul (4 * bt * kap)).const_add 1).sqrt (by positivity)).sub_const 1).div_const (2 * bt)
  rw [hder.deriv]
  field_simp
  ring

/-- For positive a, b, xm, k and N, the sheet charge at interface k, the polarisation of slab k − 1 minus that of slab k, equals −(a·xm/N)·(1 + (b·xm/a)·(2k − 1)/N). -/
theorem staircase_sheet_charge (a b xm k N : ℝ) (ha : 0 < a) (hb : 0 < b) (hxm : 0 < xm) (hk : 0 < k) (hN : 0 < N) :
    a * (k - 1) * xm / N + b * ((k - 1) * xm / N) ^ 2 - (a * k * xm / N + b * (k * xm / N) ^ 2) = (-(a * xm / N)) * (1 + b * xm / a * (2 * k - 1) / N) := by
  field_simp
  ring

/-- For positive a, b and aluminium fraction y, the square of the slope a + 2·b·y of the polarisation law equals a² plus 4b times the polarisation change a·y + b·y². -/
theorem polarisation_slope_squared (a b y : ℝ) (ha : 0 < a) (hb : 0 < b) (hy : 0 < y) :
    (a + 2 * b * y) ^ 2 = a ^ 2 + 4 * b * (a * y + b * y ^ 2) := by
  ring

/-- For positive bt and N, the ratio of the sheet-charge factor 1 + bt·(2k − 1)/N at the last interface, k = N, to that at the first, k = 1, is (1 + bt·(2 − 1/N))/(1 + bt/N). -/
theorem staircase_last_to_first_sheet_charge_ratio (bt N : ℝ) (hbt : 0 < bt) (hN : 0 < N) (hne : 1 + bt * (2 * 1 - 1) / N ≠ 0) :
    (1 + bt * (2 * N - 1) / N) / (1 + bt * (2 * 1 - 1) / N) = (1 + bt * (2 - 1 / N)) / (1 + bt / N) := by
  field_simp
  ring

/-- For positive bt and u, the departure u − s of the uniform-charge curve from the linear grade equals bt·u·(1 − u)/(1 + bt). -/
theorem uniform_charge_curve_departure_from_linear_grade (bt u : ℝ) (hbt : 0 < bt) (hu : 0 < u) :
    u - (u + bt * u ^ 2) / (1 + bt) = bt * u * (1 - u) / (1 + bt) := by
  field_simp
  ring

/-- For bt > 0, the uniform-charge curve reaches u = 1/2 at the reduced depth s = (2 + bt)/(4·(1 + bt)). -/
theorem reduced_depth_at_half_composition (bt : ℝ) (hbt : 0 < bt) :
    (1 / 2 + bt * (1 / 2) ^ 2) / (1 + bt) = (2 + bt) / (4 * (1 + bt)) := by
  field_simp
  ring

end UniformPolarisationDopingInAGraded
